import Mathlib

/-!
# Gas pocket in a blind via sealed by a wetting liquid

A wetting liquid seals a gas-filled cylindrical blind via of radius R and depth L at total pressure p. The chamber is then vented. The trapped gas is ideal, its non-condensable amount is fixed, and the initial and final temperatures are equal. Gravity is neglected, and the final meniscus is a spherical cap meeting the cylindrical wall.

The surface tension is g and the contact angle, measured through the liquid, is th. In the first two theorems, P is the chamber pressure after venting, 2·g·cos th/R is the capillary pressure, and the gas contains no vapour. The length x is the gas volume divided by πR², and fs is the final gas volume as a fraction of the via volume.

In the last theorem, P is instead the final total gas pressure, capillary pressure included, and w is the liquid's saturation pressure, at which any vapour stays.
-/

open Real

namespace GasPocketInABlindVia

/-- The derivative with respect to x of the free energy of gas, chamber and wall, taken up to a constant, is zero at x = p·L/(P + 2·g·cos th/R). -/
theorem free_energy_stationary_at_final_length (R L g P p th : ℝ) (hR : 0 < R) (hL : 0 < L) (hg : 0 < g) (hP : 0 < P) (hp : 0 < p)
    (hth : 0 < th) (hne : P + 2 * g * cos th / R ≠ 0) :
    deriv (fun x ↦ (-p) * π * R ^ 2 * L * log (x / L) + P * π * R ^ 2 * x + 2 * π * R * g * cos th * x) (p * L / (P + 2 * g * cos th / R)) = 0 := by
  have hder : HasDerivAt (fun x ↦ (-p) * π * R ^ 2 * L * log (x / L) + P * π * R ^ 2 * x + 2 * π * R * g * cos th * x) _ (p * L / (P + 2 * g * cos th / R)) :=
    (((((hasDerivAt_id' _).div_const L).log (by positivity)).const_mul ((-p) * π * R ^ 2 * L)).fun_add ((hasDerivAt_id' _).const_mul (P * π * R ^ 2))).fun_add ((hasDerivAt_id' _).const_mul (2 * π * R * g * cos th))
  rw [hder.deriv]
  field_simp
  ring

/-- The logarithmic derivative of the unfilled fraction fs with respect to ln R, at fixed pressures, surface tension and contact angle, equals the capillary pressure divided by the sum of chamber pressure and capillary pressure. -/
theorem log_derivative_of_unfilled_fraction_in_radius (R g P p th fs : ℝ) (hR : 0 < R) (hg : 0 < g) (hP : 0 < P) (hp : 0 < p) (hth : 0 < th)
    (hne : P + 2 * g * cos th / R ≠ 0) (hne1 : fs ≠ 0)
    (efs : fs = p / (P + 2 * g * cos th / R)) :
    R * deriv (fun R ↦ p / (P + 2 * g * cos th / R)) R / fs = 2 * g * cos th / R / (P + 2 * g * cos th / R) := by
  subst efs
  have hder : HasDerivAt (fun R ↦ p / (P + 2 * g * cos th / R)) _ R :=
    (hasDerivAt_const _ p).fun_div (((hasDerivAt_const _ (2 * g * cos th)).fun_div (hasDerivAt_id' _) (by positivity)).const_add P) hne
  rw [hder.deriv]
  field_simp
  ring

/-- The unfilled fraction without vapour, p/P, minus the one with vapour at saturation pressure w, (p − w)/(P − w), equals w·(P − p)/(P·(P − w)). -/
theorem unfilled_fraction_difference_without_and_with_vapour (P p w : ℝ) (hP : 0 < P) (hp : 0 < p) (hw : 0 < w) (hne : P - w ≠ 0)
    (hne1 : P * (P - w) ≠ 0) :
    p / P - (p - w) / (P - w) = w * (P - p) / (P * (P - w)) := by
  field_simp
  ring

end GasPocketInABlindVia
